import Mathlib

/-!
# Polarisation quantum defect of non-penetrating states

An electron with principal and orbital quantum numbers n and l moves outside a spherical ionic core of net charge Z and static dipole polarisability al (atomic units). The core responds adiabatically, adding −al/(2r⁴) to the Coulomb potential −Z/r. The state is non-penetrating (l≥1), and effects are taken to first order in al. The theorems treat n and l as positive reals.

Abbreviations are Kl = l(l+1) and Df = (l−1/2)l(l+1/2)(l+1)(l+3/2). Four quantities enter through given formulas: m4f is the hydrogenic mean value ⟨r⁻⁴⟩, dEf is the level shift, and d0f and d2f are the Ritz coefficients in δ = d0f+d2f/(n−d0f)²+…, with the quantum defect δ defined by the energy −Z²/(2(n−δ)²).

Semiclassically, the orbit is an ellipse with Langer angular momentum λ = l+1/2 and squared eccentricity ε² = 1−λ²/n², and Bohr–Sommerfeld quantisation gives the defect al·Z²(1+ε²/2)/(2λ⁵).
-/

open Real

namespace PolarisationQuantumDefectOfNonPenetrating

/-- The product (4Kl − 3)·Kl·(l + 1/2), which occurs in the denominator of the hydrogenic mean value ⟨r⁻⁴⟩, equals 4Df. -/
theorem mean_inverse_r4_denominator_identity (l Df Kl : ℝ) (hl : 0 < l)
    (eDf : Df = (l - 1 / 2) * l * (l + 1 / 2) * (l + 1) * (l + 3 / 2))
    (eKl : Kl = l * (l + 1)) :
    (4 * Kl - 3) * Kl * (l + 1 / 2) = 4 * Df := by
  subst eKl eDf
  ring

/-- Given the mean value m4f = Z⁴(3n² − Kl)/(2n⁵Df) with Df ≠ 0, the mean polarisation energy −al·m4f/2 equals the level shift dEf = −al·Z⁴(3n² − Kl)/(4n⁵Df). -/
theorem level_shift_from_mean_inverse_r4 (Z al l n Df Kl dEf m4f : ℝ) (hZ : 0 < Z) (hal : 0 < al) (hl : 0 < l) (hn : 0 < n)
    (hne : 4 * n ^ 5 * Df ≠ 0) (hne1 : 2 * n ^ 5 * Df ≠ 0)
    (eDf : Df = (l - 1 / 2) * l * (l + 1 / 2) * (l + 1) * (l + 3 / 2))
    (eKl : Kl = l * (l + 1))
    (edEf : dEf = (-al) * Z ^ 4 * (3 * n ^ 2 - Kl) / (4 * n ^ 5 * Df))
    (em4f : m4f = Z ^ 4 * (3 * n ^ 2 - Kl) / (2 * n ^ 5 * Df)) :
    (-al) * m4f / 2 = dEf := by
  subst em4f edEf eKl eDf
  field_simp
  ring

/-- For Df ≠ 0, the Ritz coefficients d0f = 3al·Z²/(4Df) and d2f = −al·Z²Kl/(4Df) have the ratio d2f/d0f = −l(l + 1)/3, which contains neither al nor Z. -/
theorem ritz_coefficient_ratio (Z al l Df d0f Kl d2f : ℝ) (hZ : 0 < Z) (hal : 0 < al) (hl : 0 < l) (hne : 4 * Df ≠ 0)
    (hne1 : d0f ≠ 0) (eDf : Df = (l - 1 / 2) * l * (l + 1 / 2) * (l + 1) * (l + 3 / 2))
    (ed0f : d0f = 3 * al * Z ^ 2 / (4 * Df)) (eKl : Kl = l * (l + 1))
    (ed2f : d2f = (-al) * Z ^ 2 * Kl / (4 * Df)) :
    d2f / d0f = (-l) * (l + 1) / 3 := by
  subst ed2f eKl ed0f eDf
  grind

/-- With λ = l + 1/2 and ε² = 1 − λ²/n², the semiclassical defect al·Z²(1 + ε²/2)/(2λ⁵) equals (3al·Z²/(4λ⁵))·(1 − λ²/(3n²)). -/
theorem semiclassical_defect_in_terms_of_n_and_l (Z al l n : ℝ) (hZ : 0 < Z) (hal : 0 < al) (hl : 0 < l) (hn : 0 < n) :
    al * Z ^ 2 / (2 * (l + 1 / 2) ^ 5) * (1 + (1 - (l + 1 / 2) ^ 2 / n ^ 2) / 2) = 3 * al * Z ^ 2 / (4 * (l + 1 / 2) ^ 5) * (1 - (l + 1 / 2) ^ 2 / (3 * n ^ 2)) := by
  field_simp
  ring

/-- In terms of the Langer angular momentum λ = l + 1/2, the product Df is exactly λ⁵(1 − 5/(4λ²) + 1/(4λ⁴)). -/
theorem denominator_in_powers_of_langer_momentum (l Df : ℝ) (hl : 0 < l)
    (eDf : Df = (l - 1 / 2) * l * (l + 1 / 2) * (l + 1) * (l + 3 / 2)) :
    Df = (l + 1 / 2) ^ 5 * (1 - 5 / (4 * (l + 1 / 2) ^ 2) + 1 / (4 * (l + 1 / 2) ^ 4)) := by
  subst eDf
  field_simp
  ring

end PolarisationQuantumDefectOfNonPenetrating
